import Mathlib

/-!
# Two algebraic steps toward the transport equation for ultrasound in a bead suspension

Sound in a lossless fluid is scattered by uncorrelated rigid beads of number density n and scattering amplitude f. The averaged retarded and advanced Green functions are G = 1/(frequency²/cc² − |wave vector|² − Σ), with sound speed cc and self-energy Σ. The retarded one is taken at frequency om + Om/2 and wave vector 𝐩 + 𝐪/2, the advanced one at om − Om/2 and 𝐩 − 𝐪/2. Here om and Om are the angular frequencies of the wave and of the intensity modulation, p and q the magnitudes of 𝐩 and 𝐪, and u the cosine of their angle. SR and SA stand for the retarded and advanced self-energies, physically complex but real variables here. To lowest order in n, the scattering vertex is U = 16π²n|f|², and the averaged field product is Φ = 2πδ(kk² − p²)I, with wave number kk = om/cc and directional intensity I.
-/

open Real

namespace TwoAlgebraicStepsTowardTheTransport

/-- The inverse advanced Green function minus the inverse retarded one equals −2·om·Om/cc² + 2·p·q·u + SR − SA, for real values of SR and SA. -/
theorem difference_of_inverse_green_functions (u p q om Om cc SR SA : ℝ) (hp : 0 < p) (hq : 0 < q) (hom : 0 < om) (hOm : 0 < Om)
    (hcc : 0 < cc) :
    (om - Om / 2) ^ 2 / cc ^ 2 - (p ^ 2 - p * q * u + q ^ 2 / 4) - SA - ((om + Om / 2) ^ 2 / cc ^ 2 - (p ^ 2 + p * q * u + q ^ 2 / 4) - SR) = (-2) * om * Om / cc ^ 2 + 2 * p * q * u + SR - SA := by
  ring

/-- In the scattering gain term, the factor 16π² from the vertex U, the factor 2π from Φ and the factor kk/(16π³) from the integral over the shell p = kk multiply to 2·kk. -/
theorem scattering_gain_prefactor_eq_twice_wave_number (kk : ℝ) (hkk : 0 < kk) :
    16 * π ^ 2 * 2 * π * kk / (16 * π ^ 3) = 2 * kk := by
  field_simp

end TwoAlgebraicStepsTowardTheTransport
